import Mathlib

/-!
# Energy and traction of a gap between two lattice planes

Two rigid lattice planes of a metal are pulled apart along their normal. The energy of the gap per area, measured from the closed state, is assumed to be ws·f(ds/ls) with f(x) = 1 − (1 + x)·e^(−x). Here ds is the opening of the gap beyond the equilibrium spacing, ws is the work per area needed to separate the planes completely, and ls is the opening at which the traction peaks. Traction is the force per area that holds the gap open, positive in tension. In the second theorem, x is an opening divided by ls, and eta is a further opening, also divided by ls.
-/

open Real

namespace EnergyAndTractionOfAGap

/-- The derivative of the gap energy per area with respect to the opening ds, which is the traction, equals (ws·ds/ls²)·e^(−ds/ls). -/
theorem traction_eq_deriv_of_gap_energy (ws ls ds : ℝ) (hws : 0 < ws) (hls : 0 < ls) (hds : 0 < ds) :
    deriv (fun ds ↦ ws * (1 - (1 + ds / ls) * exp ((-ds) / ls))) ds = ws * ds / ls ^ 2 * exp ((-ds) / ls) := by
  have hder : HasDerivAt (fun ds ↦ ws * (1 - (1 + ds / ls) * exp ((-ds) / ls))) _ ds :=
    (((((hasDerivAt_id' _).div_const ls).const_add 1).fun_mul ((hasDerivAt_id' _).fun_neg.div_const ls).exp).const_sub 1).const_mul ws
  rw [hder.deriv]
  ring

/-- When a gap at scaled opening x is opened further by eta, its energy in units of ws changes by e^(−x)·[f(eta) + x·(1 − e^(−eta))]. -/
theorem gap_energy_change_on_further_opening (x eta : ℝ) (hx : 0 < x) (heta : 0 < eta) :
    1 - (1 + x + eta) * exp ((-x) - eta) - (1 - (1 + x) * exp (-x)) = exp (-x) * (1 - (1 + eta) * exp (-eta) + x * (1 - exp (-eta))) := by
  simp only [Real.exp_add, Real.exp_sub, Real.exp_neg]
  field_simp
  ring

end EnergyAndTractionOfAGap
